import Mathlib

/-!
# Error propagation in a tree of noisy majority gates

Three-input majority gates, a model of magnetic domain-wall devices, form a tree whose leaves are all meant to carry the same correct bit. Each gate inverts its majority output with probability eps, independently of the others. Its inputs come from separate subtrees of equal depth, so their errors are independent. Each input is wrong with probability p, and the output with probability Fmap.

For comparison, two runs of the tree have opposite correct bits but share all random choices. In both, a gate outputs the same fair coin toss with probability 2·eps, and otherwise the majority of its inputs. d is the probability that an input bit differs between the runs, with d = 1 − 2p; Hmap is that probability for the gate's output. Equal pairs 00 and 11 each have probability (1 − d)/2.
-/

open Real

namespace ErrorPropagationInATreeOf

/-- The change in error probability from input to output of a gate, Fmap − p, is the product of 1 − 2p and eps − (1 − 2·eps)·p·(1 − p). -/
theorem error_change_per_gate_factors (p eps Fmap : ℝ) (hp : 0 < p) (heps : 0 < eps)
    (eFmap : Fmap = eps + (1 - 2 * eps) * (3 * p ^ 2 - 2 * p ^ 3)) :
    Fmap - p = (1 - 2 * p) * (eps - (1 - 2 * eps) * p * (1 - p)) := by
  subst eFmap
  ring

/-- The probabilities of the three kinds of input combination for which the majorities of the two runs differ add up to (3d − d³)/2. -/
theorem sum_of_cases_with_differing_majorities (d : ℝ) (hd : 0 < d) :
    d ^ 3 + 3 * d ^ 2 * (1 - d) + 6 * d * ((1 - d) / 2) ^ 2 = (3 * d - d ^ 3) / 2 := by
  ring

/-- If each input is wrong with probability (1 − d)/2, then one minus twice the output's error probability equals Hmap. -/
theorem error_recursion_in_terms_of_difference_probability (eps d Hmap : ℝ) (heps : 0 < eps) (hd : 0 < d)
    (eHmap : Hmap = (1 - 2 * eps) * (3 * d - d ^ 3) / 2) :
    1 - 2 * (eps + (1 - 2 * eps) * (3 * ((1 - d) / 2) ^ 2 - 2 * ((1 - d) / 2) ^ 3)) = Hmap := by
  subst eHmap
  ring

/-- At a gate error probability of 1/6, the formula for the output's difference probability becomes d − d³/3. -/
theorem difference_probability_after_gate_at_one_sixth (d : ℝ) (hd : 0 < d) :
    (1 - 2 * (1 / 6)) * (3 * d - d ^ 3) / 2 = d - d ^ 3 / 3 := by
  ring

/-- For eps other than 1/2, the change Hmap − d across a gate is (1 − 2·eps)·d/2 times the difference between (1 − 6·eps)/(1 − 2·eps) and d². -/
theorem difference_probability_change_per_gate_factors (eps d Hmap : ℝ) (heps : 0 < eps) (hd : 0 < d) (hne : 1 - 2 * eps ≠ 0)
    (eHmap : Hmap = (1 - 2 * eps) * (3 * d - d ^ 3) / 2) :
    Hmap - d = (1 - 2 * eps) * d / 2 * ((1 - 6 * eps) / (1 - 2 * eps) - d ^ 2) := by
  subst eHmap
  field_simp
  ring

end ErrorPropagationInATreeOf
